import Mathlib

/-!
# Depletion layer growth and voltage rise during IGBT turn-off

An IGBT turns off at time t = 0 under constant current density Jy. Its one-dimensional n-type drift layer (thickness Ly, donor density Ny, permittivity ey) holds a uniform plasma with hole density py, electron density ny and field E0y. The electron mobility is my, the hole mobility my/by'; qy is the elementary charge. Diffusion, recombination and generation are neglected. An electron-free depletion layer grows from the junction at position x = 0; its sharp, uncharged edge moves at speed uy = Jy/(qy·psy), with psy an effective density. Holes cross this layer at saturation velocity vy with density pdy; its space charge density is qy·Ney. Current and field count positive towards the junction. Vt is the voltage rise across the drift layer; V1y is a reduced estimate assuming that the whole current extracts stored holes and that holes alone carry it across the depletion layer.
-/

open Real

namespace DepletionLayerGrowthAndVoltageRise

/-- The current density Jy is the sum of qy·py·uy, which removes stored plasma, qy·Ny·uy, which removes the electrons that neutralised the donors, and the hole drift current density qy·py·(my/by')·E0y in the plasma. -/
theorem current_density_splits_into_three_terms (Jy qy Ny py by' my ny E0y psy uy : ℝ) (hJy : 0 < Jy) (hqy : 0 < qy) (hNy : 0 < Ny)
    (hpy : 0 < py) (hby' : 0 < by') (hmy : 0 < my) (eny : ny = py + Ny)
    (eE0y : E0y = Jy / (qy * (my * ny + my * py / by')))
    (epsy : psy = Ny + (1 + 1 / by') * py) (euy : uy = Jy / (qy * psy)) :
    qy * py * uy + qy * Ny * uy + qy * py * (my / by') * E0y = Jy := by
  subst euy epsy eE0y eny
  field_simp
  ring

/-- With pdy = (Jy/qy − Ny·uy)/(vy + uy), the hole flux leaving into the depletion layer equals the hole flux arriving from the plasma, both taken in the frame of the moving edge. -/
theorem hole_flux_balances_at_moving_edge (Jy qy Ny py by' vy my ny E0y psy uy pdy : ℝ) (hJy : 0 < Jy) (hqy : 0 < qy)
    (hNy : 0 < Ny) (hpy : 0 < py) (hby' : 0 < by') (hvy : 0 < vy) (hmy : 0 < my)
    (eny : ny = py + Ny) (eE0y : E0y = Jy / (qy * (my * ny + my * py / by')))
    (epsy : psy = Ny + (1 + 1 / by') * py) (euy : uy = Jy / (qy * psy))
    (epdy : pdy = (Jy / qy - Ny * uy) / (vy + uy)) :
    pdy * (vy + uy) = py * (my / by' * E0y + uy) := by
  subst epdy euy epsy eE0y eny
  field_simp
  ring

/-- The donor density and the hole density in the depletion layer add up to Ney = (Ny + Jy/(qy·vy))/(1 + uy/vy). -/
theorem donors_plus_holes_equal_effective_density (Jy qy Ny py by' vy psy uy Ney pdy : ℝ) (hJy : 0 < Jy) (hqy : 0 < qy) (hNy : 0 < Ny)
    (hpy : 0 < py) (hby' : 0 < by') (hvy : 0 < vy) (epsy : psy = Ny + (1 + 1 / by') * py)
    (euy : uy = Jy / (qy * psy)) (eNey : Ney = (Ny + Jy / (qy * vy)) / (1 + uy / vy))
    (epdy : pdy = (Jy / qy - Ny * uy) / (vy + uy)) :
    Ny + pdy = Ney := by
  subst epdy eNey euy epsy
  field_simp
  ring

/-- For the depletion layer field E0y + qy·Ney·(uy·t − x)/ey, written out in full, the hole current density qy·pdy·vy plus the displacement current density (ey times the time derivative of the field at fixed x) equals Jy. -/
theorem hole_plus_displacement_current_equals_total (Jy qy Ny py by' vy ey my t x psy uy pdy : ℝ) (hJy : 0 < Jy) (hqy : 0 < qy)
    (hNy : 0 < Ny) (hpy : 0 < py) (hby' : 0 < by') (hvy : 0 < vy) (hey : 0 < ey)
    (hmy : 0 < my) (ht : 0 < t) (hx : 0 < x) (epsy : psy = Ny + (1 + 1 / by') * py)
    (euy : uy = Jy / (qy * psy)) (epdy : pdy = (Jy / qy - Ny * uy) / (vy + uy)) :
    qy * pdy * vy + ey * deriv (fun t ↦ Jy / (qy * (my * (py + Ny) + my * py / by')) + qy * ((Ny + Jy / (qy * vy)) / (1 + Jy / (qy * (Ny + (1 + 1 / by') * py)) / vy)) * (Jy / (qy * (Ny + (1 + 1 / by') * py)) * t - x) / ey) t = Jy := by
  subst epdy euy epsy
  have hder : HasDerivAt (fun t ↦ Jy / (qy * (my * (py + Ny) + my * py / by')) + qy * ((Ny + Jy / (qy * vy)) / (1 + Jy / (qy * (Ny + (1 + 1 / by') * py)) / vy)) * (Jy / (qy * (Ny + (1 + 1 / by') * py)) * t - x) / ey) _ t :=
    (((((hasDerivAt_id' _).const_mul (Jy / (qy * (Ny + (1 + 1 / by') * py)))).sub_const x).const_mul (qy * ((Ny + Jy / (qy * vy)) / (1 + Jy / (qy * (Ny + (1 + 1 / by') * py)) / vy)))).div_const ey).const_add (Jy / (qy * (my * (py + Ny) + my * py / by')))
  rw [hder.deriv]
  field_simp
  ring

/-- For the two voltage rises V1y and Vt, both quadratic in time, the ratio V1y/Vt equals (1 + 1/by' + Ny/py)²·(1 + uy/vy) at every time t > 0. -/
theorem ratio_of_reduced_to_full_voltage_rise (Jy qy Ny py by' vy ey t V1y psy uy Ney Vt : ℝ) (hJy : 0 < Jy) (hqy : 0 < qy)
    (hNy : 0 < Ny) (hpy : 0 < py) (hby' : 0 < by') (hvy : 0 < vy) (hey : 0 < ey) (ht : 0 < t)
    (eV1y : V1y = (Ny + Jy / (qy * vy)) * Jy ^ 2 * t ^ 2 / (2 * ey * qy * py ^ 2))
    (epsy : psy = Ny + (1 + 1 / by') * py) (euy : uy = Jy / (qy * psy))
    (eNey : Ney = (Ny + Jy / (qy * vy)) / (1 + uy / vy))
    (eVt : Vt = Ney * Jy ^ 2 * t ^ 2 / (2 * ey * qy * psy ^ 2)) :
    V1y / Vt = (1 + 1 / by' + Ny / py) ^ 2 * (1 + uy / vy) := by
  subst eVt eNey euy epsy eV1y
  field_simp
  ring

/-- The voltage rise Ney·Jy²·t²/(2·ey·qy·psy²), evaluated at the punch-through time t = qy·psy·Ly/Jy when the edge reaches the end of the drift layer, equals qy·Ney·Ly²/(2·ey). -/
theorem voltage_rise_at_punch_through (Jy qy Ny py by' vy ey Ly psy uy Ney : ℝ) (hJy : 0 < Jy) (hqy : 0 < qy) (hNy : 0 < Ny)
    (hpy : 0 < py) (hby' : 0 < by') (hvy : 0 < vy) (hey : 0 < ey) (hLy : 0 < Ly)
    (epsy : psy = Ny + (1 + 1 / by') * py) (euy : uy = Jy / (qy * psy))
    (eNey : Ney = (Ny + Jy / (qy * vy)) / (1 + uy / vy)) :
    (Ny + Jy / (qy * vy)) / (1 + Jy / (qy * (Ny + (1 + 1 / by') * py)) / vy) * Jy ^ 2 * (qy * psy * Ly / Jy) ^ 2 / (2 * ey * qy * (Ny + (1 + 1 / by') * py) ^ 2) = qy * Ney * Ly ^ 2 / (2 * ey) := by
  subst eNey euy epsy
  field_simp

end DepletionLayerGrowthAndVoltageRise
